import Mathlib

/-!
# The tight-binding band of an atomic chain with nearest-neighbour overlap

Identical atoms lie on an infinite line at spacing a, each with one real, normalised orbital. The one-electron Hamiltonian has diagonal elements α and nearest-neighbour elements β. Neighbouring orbitals have overlap S, and more distant elements are set to zero. Coefficients exp(inθ) on site n, with θ = ka for wavenumber k, give the band E = (α + 2β cos θ)/(1 + 2S cos θ), which is taken as the starting point.

In the theorems, aa is α, bb is β, s is S and th is θ. The symbol tt is the energy t = αS − β, Eb is E − α = −2t cos θ/(1 + 2S cos θ), and V is a shift of the energy zero. Where they occur, S, θ and t are assumed positive, and 1 + 2S cos θ nonzero.
-/

open Real

namespace TheTightBindingBandOfAn

/-- Adding V to α and VS to β adds V to the band energy E. -/
theorem band_shifts_with_energy_zero (s th aa bb V : ℝ) (hs : 0 < s) (hth : 0 < th) (hne : 1 + 2 * s * cos th ≠ 0) :
    (aa + V + 2 * (bb + V * s) * cos th) / (1 + 2 * s * cos th) = (aa + 2 * bb * cos th) / (1 + 2 * s * cos th) + V := by
  field_simp
  ring

/-- With β = αS − t, the band energy measured from α is E − α = −2t cos θ/(1 + 2S cos θ). -/
theorem band_energy_measured_from_alpha (s th tt aa Eb : ℝ) (hs : 0 < s) (hth : 0 < th) (htt : 0 < tt)
    (hne : 1 + 2 * s * cos th ≠ 0) (eEb : Eb = (-2) * tt * cos th / (1 + 2 * s * cos th)) :
    (aa + 2 * (aa * s - tt) * cos th) / (1 + 2 * s * cos th) - aa = Eb := by
  subst eEb
  field_simp
  ring

/-- The derivative of E − α with respect to θ is 2t sin θ/(1 + 2S cos θ)². -/
theorem band_slope (s th tt : ℝ) (hs : 0 < s) (hth : 0 < th) (htt : 0 < tt) (hne : 1 + 2 * s * cos th ≠ 0)
    (hne1 : (1 + 2 * s * cos th) ^ 2 ≠ 0) :
    deriv (fun th ↦ (-2) * tt * cos th / (1 + 2 * s * cos th)) th = 2 * tt * sin th / (1 + 2 * s * cos th) ^ 2 := by
  have hder : HasDerivAt (fun th ↦ (-2) * tt * cos th / (1 + 2 * s * cos th)) _ th :=
    ((hasDerivAt_id' _).cos.const_mul ((-2) * tt)).fun_div (((hasDerivAt_id' _).cos.const_mul (2 * s)).const_add 1) hne
  rw [hder.deriv]
  ring

/-- For S > 0, the band energy measured from α splits as E − α = −t/S + (t/S)/(1 + 2S cos θ). -/
theorem band_as_constant_plus_reciprocal_term (s th tt Eb : ℝ) (hs : 0 < s) (hth : 0 < th) (htt : 0 < tt)
    (hne : 1 + 2 * s * cos th ≠ 0) (eEb : Eb = (-2) * tt * cos th / (1 + 2 * s * cos th)) :
    Eb = (-tt) / s + tt / s / (1 + 2 * s * cos th) := by
  subst eEb
  grind

/-- At θ = π/2, the Fermi point of the half-filled band, the derivative of E − α with respect to θ is 2t, independent of S at fixed t. -/
theorem band_slope_at_half_filling (s tt : ℝ) (hs : 0 < s) (htt : 0 < tt) (hne : 1 + 2 * s * cos (π / 2) ≠ 0) :
    deriv (fun th ↦ (-2) * tt * cos th / (1 + 2 * s * cos th)) (π / 2) = 2 * tt := by
  have hder : HasDerivAt (fun th ↦ (-2) * tt * cos th / (1 + 2 * s * cos th)) _ (π / 2) :=
    ((hasDerivAt_id' _).cos.const_mul ((-2) * tt)).fun_div (((hasDerivAt_id' _).cos.const_mul (2 * s)).const_add 1) (by positivity)
  rw [hder.deriv]
  norm_num

end TheTightBindingBandOfAn
